import Mathlib

/-!
# Temperature drop for equal oxide thickness at higher steam pressure

Silicon is oxidized in steam in two isothermal runs, each starting from a bare surface. Growth is assumed linear: the thickness is x = C·p·t·exp(−E/(kT)), with steam pressure p, time t, absolute temperature T, growth activation energy E, Boltzmann's constant k and a prefactor C common to both runs. Run 1 has pressure p₁ and temperature T₁; run 2 has a higher pressure p₂ and temperature T₂. Growing the same thickness in the same time requires 1/T₂ = 1/T₁ + a, where a = (k/E)·ln(p₂/p₁). This relation is taken as given.

In the theorems, Tv is T₁ and av is the step a in inverse temperature; both are assumed positive. Thus 1/(1/Tv + av) is T₂, and Tv − 1/(1/Tv + av) is the temperature drop T₁ − T₂. The derivative is taken with respect to Tv at fixed av.
-/

open Real

namespace TemperatureDropForEqualOxideThickness

/-- For positive T₁ and a, with T₂ = 1/(1/T₁ + a), the temperature drop T₁ − T₂ from the low-pressure run to the high-pressure run equals aT₁²/(1 + aT₁). -/
theorem temperature_drop_closed_form (Tv av : ℝ) (hTv : 0 < Tv) (hav : 0 < av) :
    Tv - 1 / (1 / Tv + av) = av * Tv ^ 2 / (1 + av * Tv) := by
  field_simp
  ring

/-- For positive T₁ and a, the derivative of the temperature drop T₁ − T₂ with respect to the low-pressure run's temperature T₁, at fixed a, equals aT₁(2 + aT₁)/(1 + aT₁)². -/
theorem deriv_temperature_drop_wrt_low_pressure_temperature (Tv av : ℝ) (hTv : 0 < Tv) (hav : 0 < av) :
    deriv (fun Tv ↦ Tv - 1 / (1 / Tv + av)) Tv = av * Tv * (2 + av * Tv) / (1 + av * Tv) ^ 2 := by
  have hder : HasDerivAt (fun Tv ↦ Tv - 1 / (1 / Tv + av)) _ Tv :=
    (hasDerivAt_id' _).fun_sub ((hasDerivAt_const _ 1).fun_div (((hasDerivAt_const _ 1).fun_div (hasDerivAt_id' _) (by positivity)).add_const av) (by positivity))
  rw [hder.deriv]
  field_simp
  ring

end TemperatureDropForEqualOxideThickness
